import Mathlib

/-!
# Identities behind the electron-transfer relation for Gaussian electron-repulsion integrals

The electron-transfer relation moves angular momentum between electrons in repulsion integrals over primitive Cartesian Gaussians. Electron 1 has Gaussians on centres A, B, electron 2 on C, D; those on B and D are s-type. Their positive exponents are sa, sb, sc, sd. Along one axis, the centres have coordinates xA, xB, xC, xD and the electrons x1, x2.

With ps = sa+sb and qs = sc+sd, the weighted centres are Pc = (sa·xA+sb·xB)/ps, Qc = (sc·xC+sd·xD)/qs and Wc = (ps·Pc+qs·Qc)/(ps+qs). Further, pairAB = exp(−sa(x1−xA)²−sb(x1−xB)²), and kaps = −(sb(xA−xB)+sd(xC−xD))/qs is the relation's coefficient of the integral with unchanged indices.

Writing 1/r₁₂ as an integral of exp(−u²r₁₂²) over u introduces the variable t through u² = ps·qs·t²/((ps+qs)(1−t²)). Under the weight exp(−ps(x1−Pc)²−qs(x2−Qc)²−u²(x1−x2)²), x1 and x2 have variances S11 = (1−qs·t²/(ps+qs))/(2ps) and S22 = (1−ps·t²/(ps+qs))/(2qs), and covariance S12 = t²/(2(ps+qs)).
-/

open Real

namespace IdentitiesBehindTheElectronTransferRelation

/-- The sum sa(x1−xA)² + sb(x1−xB)² in the exponent of a product of two Gaussians equals ps(x1−Pc)² plus the term (sa·sb/ps)(xA−xB)², which does not depend on x1. -/
theorem gaussian_product_exponent (sa sb xA xB x1 ps Pc : ℝ) (hsa : 0 < sa) (hsb : 0 < sb) (eps : ps = sa + sb)
    (ePc : Pc = (sa * xA + sb * xB) / ps) :
    sa * (x1 - xA) ^ 2 + sb * (x1 - xB) ^ 2 = ps * (x1 - Pc) ^ 2 + sa * sb / ps * (xA - xB) ^ 2 := by
  subst ePc eps
  field_simp
  ring

/-- The derivative of (x1−xA)³·pairAB with respect to x1 is pairAB times a sum of the powers 2, 3 and 4 of x1−xA, with coefficients 3, 2ps(Pc−xA) and −2ps respectively. -/
theorem derivative_of_cubic_gaussian_pair (sa sb xA xB x1 ps Pc pairAB : ℝ) (hsa : 0 < sa) (hsb : 0 < sb) (eps : ps = sa + sb)
    (ePc : Pc = (sa * xA + sb * xB) / ps)
    (epairAB : pairAB = exp ((-sa) * (x1 - xA) ^ 2 - sb * (x1 - xB) ^ 2)) :
    deriv (fun x1 ↦ (x1 - xA) ^ 3 * exp ((-sa) * (x1 - xA) ^ 2 - sb * (x1 - xB) ^ 2)) x1 = (3 * (x1 - xA) ^ 2 + 2 * ps * (Pc - xA) * (x1 - xA) ^ 3 - 2 * ps * (x1 - xA) ^ 4) * pairAB := by
  subst epairAB ePc eps
  have hder : HasDerivAt (fun x1 ↦ (x1 - xA) ^ 3 * exp ((-sa) * (x1 - xA) ^ 2 - sb * (x1 - xB) ^ 2)) _ x1 :=
    (((hasDerivAt_id' _).sub_const xA).fun_pow 3).fun_mul (((((hasDerivAt_id' _).sub_const xA).fun_pow 2).const_mul (-sa)).fun_sub ((((hasDerivAt_id' _).sub_const xB).fun_pow 2).const_mul sb)).exp
  rw [hder.deriv]
  field_simp
  ring

/-- The displacements Pc−xA and Qc−xC of the two pair centres, weighted by ps and qs, sum to qs times the transfer coefficient kaps. -/
theorem weighted_centre_shifts_give_transfer_coefficient (sa sb sc sd xA xB xC xD ps Pc qs Qc kaps : ℝ) (hsa : 0 < sa) (hsb : 0 < sb)
    (hsc : 0 < sc) (hsd : 0 < sd) (eps : ps = sa + sb) (ePc : Pc = (sa * xA + sb * xB) / ps)
    (eqs : qs = sc + sd) (eQc : Qc = (sc * xC + sd * xD) / qs)
    (ekaps : kaps = (-(sb * (xA - xB) + sd * (xC - xD))) / qs) :
    ps * (Pc - xA) + qs * (Qc - xC) = qs * kaps := by
  subst ekaps eQc eqs ePc eps
  field_simp
  ring

/-- The offsets of the overall centre Wc from the pair centres Pc and Qc, weighted by ps and qs respectively, are equal and opposite. -/
theorem weighted_offsets_of_overall_centre_are_opposite (sa sb sc sd xA xB xC xD ps Pc qs Qc Wc : ℝ) (hsa : 0 < sa) (hsb : 0 < sb) (hsc : 0 < sc)
    (hsd : 0 < sd) (eps : ps = sa + sb) (ePc : Pc = (sa * xA + sb * xB) / ps)
    (eqs : qs = sc + sd) (eQc : Qc = (sc * xC + sd * xD) / qs)
    (eWc : Wc = (ps * Pc + qs * Qc) / (ps + qs)) :
    ps * (Wc - Pc) = (-qs) * (Wc - Qc) := by
  subst eWc eQc eqs ePc eps
  field_simp
  ring

/-- The variance S11 weighted by ps and the covariance S12 weighted by qs sum to 1/2, whatever the positive value of t. -/
theorem weighted_first_variance_and_covariance_sum_to_half (sa sb sc sd t ps qs S11 S12 : ℝ) (hsa : 0 < sa) (hsb : 0 < sb) (hsc : 0 < sc)
    (hsd : 0 < sd) (ht : 0 < t) (eps : ps = sa + sb) (eqs : qs = sc + sd)
    (eS11 : S11 = (1 - qs * t ^ 2 / (ps + qs)) / (2 * ps))
    (eS12 : S12 = t ^ 2 / (2 * (ps + qs))) :
    ps * S11 + qs * S12 = 1 / 2 := by
  subst eS12 eS11 eqs eps
  field_simp
  ring

/-- The covariance S12 weighted by ps and the variance S22 weighted by qs sum to 1/2, whatever the positive value of t. -/
theorem weighted_covariance_and_second_variance_sum_to_half (sa sb sc sd t ps qs S12 S22 : ℝ) (hsa : 0 < sa) (hsb : 0 < sb) (hsc : 0 < sc)
    (hsd : 0 < sd) (ht : 0 < t) (eps : ps = sa + sb) (eqs : qs = sc + sd)
    (eS12 : S12 = t ^ 2 / (2 * (ps + qs)))
    (eS22 : S22 = (1 - ps * t ^ 2 / (ps + qs)) / (2 * qs)) :
    ps * S12 + qs * S22 = 1 / 2 := by
  subst eS22 eS12 eqs eps
  field_simp
  ring

end IdentitiesBehindTheElectronTransferRelation
